import Mathlib

/-!
# Ozone, NO and NO₂ in sunlit air

In sunlit, well-mixed air, photolysis of NO₂ yields NO and O₃, which react back to NO₂. Peroxy radicals at constant concentration also turn NO into NO₂, and a further sink removes O₃ at the rate sk. The number densities of O₃, NO and NO₂ are x, n and y, with N = n + y and W = x + y. J is the photolysis frequency, k the rate coefficient of O₃ with NO, q that of the radicals with NO times their concentration, and z0 = dy/dt. ph is J·y/(k·x·n), and rr is q as inferred from the other quantities for stationary NO₂. Without radicals and sink, u0 and ut are the displacements of x from its stationary value at time 0 and time t, and lam is J + k·(x + n) in the stationary state.
-/

open Real

namespace OzoneNoAndNoInSunlit

/-- Without radicals and further sink, the derivative of the ozone rate dx/dt with respect to x, at fixed N and W, is −(J + k·(x + n)), where n = N − W + x. -/
theorem neg_deriv_ozone_rate_eq (x J k N W : ℝ) (hx : 0 < x) (hJ : 0 < J) (hk : 0 < k) (hN : 0 < N) (hW : 0 < W) :
    -deriv (fun x ↦ J * (W - x) - k * x * (N - W + x)) x = J + k * (x + (N - W + x)) := by
  have hder : HasDerivAt (fun x ↦ J * (W - x) - k * x * (N - W + x)) _ x :=
    (((hasDerivAt_id' _).const_sub W).const_mul J).fun_sub (((hasDerivAt_id' _).const_mul k).fun_mul ((hasDerivAt_id' _).const_add (N - W)))
  rw [hder.deriv]
  ring

/-- For a positive initial displacement u0, the closed expression for the ozone displacement u satisfies du/dt = −lam·u − k·u². -/
theorem ozone_displacement_satisfies_rate_equation (k t u0 lam ut : ℝ) (hk : 0 < k) (ht : 0 < t) (hu0 : 0 < u0) (hlam : 0 < lam)
    (hne : 1 + k * u0 / lam * (1 - exp ((-lam) * t)) ≠ 0)
    (eut : ut = u0 * exp ((-lam) * t) / (1 + k * u0 / lam * (1 - exp ((-lam) * t)))) :
    deriv (fun t ↦ u0 * exp ((-lam) * t) / (1 + k * u0 / lam * (1 - exp ((-lam) * t)))) t = (-lam) * ut - k * ut ^ 2 := by
  subst eut
  have hder : HasDerivAt (fun t ↦ u0 * exp ((-lam) * t) / (1 + k * u0 / lam * (1 - exp ((-lam) * t)))) _ t :=
    (((hasDerivAt_id' _).const_mul (-lam)).exp.const_mul u0).fun_div (((((hasDerivAt_id' _).const_mul (-lam)).exp.const_sub 1).const_mul (k * u0 / lam)).const_add 1) hne
  rw [hder.deriv]
  field_simp

/-- At time 0 the closed expression for the ozone displacement equals u0. -/
theorem ozone_displacement_at_time_zero (k u0 lam : ℝ) (hk : 0 < k) (hu0 : 0 < u0) (hlam : 0 < lam)
    (hne : 1 + k * u0 / lam * (1 - exp ((-lam) * 0)) ≠ 0) :
    u0 * exp ((-lam) * 0) / (1 + k * u0 / lam * (1 - exp ((-lam) * 0))) = u0 := by
  norm_num

/-- The ratio of NO₂ photolysis to the reaction of O₃ with NO is 1 plus the radical term q/(k·x), minus the NO₂ growth rate z0 divided by k·x·n. -/
theorem photolysis_ratio_eq_one_add_radical_term_sub_no2_growth (x y n J k q z0 : ℝ) (hx : 0 < x) (hy : 0 < y) (hn : 0 < n) (hJ : 0 < J) (hk : 0 < k)
    (hq : 0 < q) (ez0 : z0 = k * x * n + q * n - J * y) :
    J * y / (k * x * n) = 1 + q / (k * x) - z0 / (k * x * n) := by
  subst ez0
  field_simp
  ring

/-- When the concentrations change at their momentary rates, the time derivative of the NO₂ growth rate is −(J + k·(x + n) + q)·z0 + k·n·(q·n − sk). -/
theorem deriv_no2_growth_rate_eq (x y n J k q sk z0 : ℝ) (hx : 0 < x) (hy : 0 < y) (hn : 0 < n) (hJ : 0 < J) (hk : 0 < k)
    (hq : 0 < q) (hsk : 0 < sk) (ez0 : z0 = k * x * n + q * n - J * y) :
    deriv (fun t ↦ k * (x + (J * y - k * x * n - sk) * t) * (n - (k * x * n + q * n - J * y) * t) + q * (n - (k * x * n + q * n - J * y) * t) - J * (y + (k * x * n + q * n - J * y) * t)) 0 = (-(J + k * (x + n) + q)) * z0 + k * n * (q * n - sk) := by
  subst ez0
  have hder : HasDerivAt (fun t ↦ k * (x + (J * y - k * x * n - sk) * t) * (n - (k * x * n + q * n - J * y) * t) + q * (n - (k * x * n + q * n - J * y) * t) - J * (y + (k * x * n + q * n - J * y) * t)) _ 0 :=
    ((((((hasDerivAt_id' _).const_mul (J * y - k * x * n - sk)).const_add x).const_mul k).fun_mul (((hasDerivAt_id' _).const_mul (k * x * n + q * n - J * y)).const_sub n)).fun_add ((((hasDerivAt_id' _).const_mul (k * x * n + q * n - J * y)).const_sub n).const_mul q)).fun_sub ((((hasDerivAt_id' _).const_mul (k * x * n + q * n - J * y)).const_add y).const_mul J)
  rw [hder.deriv]
  ring

/-- Subtracting an NO₂ growth rate of k·n·q·n/(J + k·(x + n) + q) from the radical conversion rate q·n leaves the fraction (J + k·x + q)/(J + k·(x + n) + q) of q·n. -/
theorem radical_conversion_sub_no2_growth_eq (x n J k q : ℝ) (hx : 0 < x) (hn : 0 < n) (hJ : 0 < J) (hk : 0 < k) (hq : 0 < q) :
    q * n - k * n * q * n / (J + k * (x + n) + q) = q * n * (J + k * x + q) / (J + k * (x + n) + q) := by
  field_simp
  ring

/-- At fixed k and fixed concentrations of O₃, NO and NO₂, the relative sensitivity of the inferred radical frequency rr to J is ph/(ph − 1). -/
theorem relative_sensitivity_of_inferred_radicals_to_photolysis (x y n J k ph rr : ℝ) (hx : 0 < x) (hy : 0 < y) (hn : 0 < n) (hJ : 0 < J) (hk : 0 < k)
    (hne : rr ≠ 0) (hne1 : ph - 1 ≠ 0) (eph : ph = J * y / (k * x * n))
    (err : rr = J * y / n - k * x) :
    J * deriv (fun J ↦ J * y / n - k * x) J / rr = ph / (ph - 1) := by
  subst err eph
  have hder : HasDerivAt (fun J ↦ J * y / n - k * x) _ J :=
    (((hasDerivAt_id' _).mul_const y).div_const n).sub_const (k * x)
  rw [hder.deriv]
  field_simp

end OzoneNoAndNoInSunlit
